import Mathlib

/-!
# True-to-accidental coincidence ratio of a photon-pair source

A source emits photon pairs with Poissonian statistics, on average mu per gate. Signal and idler photons are lost independently, and each of the two detectors also fires from dark counts. Click probabilities per gate are small. The symbol p is the mean number of dark counts per gate in the signal detector divided by the probability that a signal photon produces a click; q is the same quantity for the idler arm. The ratio of true to accidental coincidences is then mu / ((mu + p)(mu + q)), and its largest value over mu, at fixed p and q, is 1 / (√p + √q)². Here mu, p and q are positive, and log is the natural logarithm.
-/

open Real

namespace TrueToAccidentalCoincidenceRatioOf

/-- The slope of the logarithm of the true-to-accidental ratio against log mu, written as mu times the derivative with respect to mu, equals the sum of the dark fractions of the clicks in the two arms, p / (mu + p) and q / (mu + q), minus one. -/
theorem log_log_slope_of_coincidence_ratio_eq_dark_fractions_sub_one (mu p q : ℝ) (hmu : 0 < mu) (hp : 0 < p) (hq : 0 < q) :
    mu * deriv (fun mu ↦ log (mu / ((mu + p) * (mu + q)))) mu = p / (mu + p) + q / (mu + q) - 1 := by
  have hder : HasDerivAt (fun mu ↦ log (mu / ((mu + p) * (mu + q)))) _ mu :=
    ((hasDerivAt_id' _).fun_div (((hasDerivAt_id' _).add_const p).fun_mul ((hasDerivAt_id' _).add_const q)) (by positivity)).log (by positivity)
  rw [hder.deriv]
  field_simp
  ring

/-- For the peak ratio 1 / (√p + √q)², the negative of the slope of its logarithm against log p, written as −p times the derivative with respect to p at fixed q, equals √p / (√p + √q). -/
theorem neg_log_log_slope_of_peak_ratio_in_signal_dark_counts (p q : ℝ) (hp : 0 < p) (hq : 0 < q) :
    (-p) * deriv (fun p ↦ log (1 / (√p + √q) ^ 2)) p = √p / (√p + √q) := by
  have hder : HasDerivAt (fun p ↦ log (1 / (√p + √q) ^ 2)) _ p :=
    ((hasDerivAt_const _ 1).fun_div ((((hasDerivAt_id' _).sqrt (by positivity)).add_const (√q)).fun_pow 2) (by positivity)).log (by positivity)
  rw [hder.deriv]
  field_simp
  rw [Real.sq_sqrt (by positivity)]
  ring

end TrueToAccidentalCoincidenceRatioOf
